import Mathlib

/-!
# Decay of a silicon isotope superlattice by interstitial flights

In a ²⁸Si/³⁰Si superlattice, lattice atoms (Ns sites per volume) exchange, regardless of isotope, with self-interstitials (constant concentration CI, diffusivity D_I), each interstitial at rate rs. Cs and Cm are the ³⁰Si concentrations on sites and among interstitials. gs = rs·CI/Ns is the release rate per lattice atom, bs = √(D_I/rs) the flight length (mean absolute displacement normal to the layers), and es = gs/rs.

For negligible flight duration, a harmonic of wave number k decays at rate Gk = gs·uu/(1+uu), where uu = k²·bs²; 1/(1+uu) is the Fourier transform of the flight displacement density. At finite duration, the decay rates λ solve λ² − (gs+rs(1+uu))λ + gs·rs·uu = 0. With z = λ/gs, define P(z) = es·z² − (1+uu+es)z + uu.

rhos is the third harmonic's decay rate divided by the fundamental's; wherever it appears, uu refers to the fundamental.
-/

open Real

namespace DecayOfASiliconIsotopeSuperlattice

/-- The rate at which exchanges move ³⁰Si from the lattice to the interstitial state, minus the reverse rate, equals (rs·CI/Ns)·Cs − rs·Cm. The terms in Cm·Cs cancel. -/
theorem net_tracer_transfer_is_linear (rs Cs Cm CI Ns : ℝ) (hrs : 0 < rs) (hCs : 0 < Cs) (hCm : 0 < Cm) (hCI : 0 < CI)
    (hNs : 0 < Ns) :
    rs * (CI - Cm) * Cs / Ns - rs * Cm * (1 - Cs / Ns) = rs * CI / Ns * Cs - rs * Cm := by
  ring

/-- The release rate times one minus the Fourier transform of the flight displacement density equals the decay rate Gk = gs·k²·bs²/(1 + k²·bs²). -/
theorem decay_rate_from_flight_transform (k bs gs Gk : ℝ) (hk : 0 < k) (hbs : 0 < bs) (hgs : 0 < gs)
    (eGk : Gk = gs * k ^ 2 * bs ^ 2 / (1 + k ^ 2 * bs ^ 2)) :
    gs * (1 - 1 / (1 + k ^ 2 * bs ^ 2)) = Gk := by
  subst eGk
  field_simp
  ring

/-- For positive uu, the decay rate in units of gs, uu/(1+uu), has the derivative 1/(1+uu)² with respect to uu. -/
theorem derivative_of_reduced_decay_rate (uu : ℝ) (huu : 0 < uu) :
    deriv (fun uu ↦ uu / (1 + uu)) uu = 1 / (1 + uu) ^ 2 := by
  have hder : HasDerivAt (fun uu ↦ uu / (1 + uu)) _ uu :=
    (hasDerivAt_id' _).fun_div ((hasDerivAt_id' _).const_add 1) (by positivity)
  rw [hder.deriv]
  ring

/-- At the wave number k = 1/bs, the decay rate is half the release rate. -/
theorem decay_rate_at_crossover_is_half_release_rate (bs gs : ℝ) (hbs : 0 < bs) (hgs : 0 < gs) :
    gs * (1 / bs) ^ 2 * bs ^ 2 / (1 + (1 / bs) ^ 2 * bs ^ 2) = gs / 2 := by
  field_simp
  ring

/-- At the period 6π·bs, the apparent diffusivity, which is the decay rate divided by k², is 9/10 of the long-period diffusivity gs·bs². -/
theorem apparent_diffusivity_at_period_six_pi_flight_lengths (bs gs : ℝ) (hbs : 0 < bs) (hgs : 0 < gs) :
    gs * (2 * π / (6 * π * bs)) ^ 2 * bs ^ 2 / (1 + (2 * π / (6 * π * bs)) ^ 2 * bs ^ 2) / (2 * π / (6 * π * bs)) ^ 2 = 9 / 10 * gs * bs ^ 2 := by
  field_simp
  ring

/-- The characteristic polynomial for finite flight duration, evaluated at λ = gs·z and divided by gs·rs, equals P(z) with es = gs/rs. -/
theorem characteristic_polynomial_in_reduced_form (z gs rs uu : ℝ) (hz : 0 < z) (hgs : 0 < gs) (hrs : 0 < rs) (huu : 0 < uu) :
    ((gs * z) ^ 2 - (gs + rs * (1 + uu)) * gs * z + gs * rs * uu) / (gs * rs) = gs / rs * z ^ 2 - (1 + uu + gs / rs) * z + uu := by
  field_simp
  ring

/-- The discriminant of P equals (1 + uu − es)² + 4·es. -/
theorem discriminant_as_square_plus_positive_term (uu es : ℝ) (huu : 0 < uu) (hes : 0 < es) :
    (1 + uu + es) ^ 2 - 4 * es * uu = (1 + uu - es) ^ 2 + 4 * es := by
  ring

/-- At z = uu/(1+uu), the decay rate for negligible flight duration in units of gs, P takes the value −es·uu/(1+uu)². -/
theorem characteristic_polynomial_at_instant_flight_rate (uu es : ℝ) (huu : 0 < uu) (hes : 0 < es) :
    es * (uu / (1 + uu)) ^ 2 - (1 + uu + es) * (uu / (1 + uu)) + uu = (-es) * uu / (1 + uu) ^ 2 := by
  field_simp
  ring

/-- At z = uu/(1+uu+es), P takes the value es·z². -/
theorem characteristic_polynomial_at_lower_rate_estimate (uu es : ℝ) (huu : 0 < uu) (hes : 0 < es) :
    es * (uu / (1 + uu + es)) ^ 2 - (1 + uu + es) * (uu / (1 + uu + es)) + uu = es * (uu / (1 + uu + es)) ^ 2 := by
  field_simp
  ring

/-- The decay rates of the third harmonic and the fundamental, 9·uu/(1+9·uu) and uu/(1+uu) in units of gs, have the ratio rhos = 9(1+uu)/(1+9·uu). -/
theorem ratio_of_third_to_first_harmonic_rates (uu rhos : ℝ) (huu : 0 < uu) (erhos : rhos = 9 * (1 + uu) / (1 + 9 * uu)) :
    9 * uu / (1 + 9 * uu) / (uu / (1 + uu)) = rhos := by
  subst erhos
  field_simp

/-- The ratio of the two decay rates determines uu = k²·bs² of the fundamental as (9 − rhos)/(9(rhos − 1)), for rhos ≠ 1. -/
theorem reduced_flight_length_squared_from_rate_ratio (uu rhos : ℝ) (huu : 0 < uu) (hne : 9 * (rhos - 1) ≠ 0)
    (erhos : rhos = 9 * (1 + uu) / (1 + 9 * uu)) :
    (9 - rhos) / (9 * (rhos - 1)) = uu := by
  subst erhos
  field_simp
  ring

/-- The release rate gs equals eight times the decay rate of the third harmonic divided by 9 − rhos, for rhos ≠ 9. -/
theorem release_rate_from_third_harmonic_and_rate_ratio (gs uu rhos : ℝ) (hgs : 0 < gs) (huu : 0 < uu) (hne : 9 - rhos ≠ 0)
    (erhos : rhos = 9 * (1 + uu) / (1 + 9 * uu)) :
    8 * (gs * 9 * uu / (1 + 9 * uu)) / (9 - rhos) = gs := by
  subst erhos
  grind

end DecayOfASiliconIsotopeSuperlattice
